import Mathlib

/-!
# Apparent vaporisation enthalpy of a vapour of monomers, dimers and tetramers

A pure condensed precursor is in equilibrium with an ideal mixture of its monomers, dimers and tetramers (j = 1, 2, 4) and an inert carrier gas at fixed total pressure. The vaporisation enthalpies e1, e2, e4, per mole of j-mer, are positive and independent of temperature T. Rs is the gas constant and x = 1/T. The partial pressures s1, s2, s4, in units of the standard pressure, are taken in van 't Hoff form, sj = aj·exp(−ej·x/Rs), with positive constant prefactors a1, a2, a4.

The apparent pressure sPi = s1+2·s2+4·s4 is what mass loss into the saturated carrier measures at high dilution. The weights sw1, sw2, sw4, equal to j·sj/sPi, are the fractions of transported mass; sH is the mean enthalpy with these weights. The total precursor pressure is spt = s1+s2+s4; sHt is the mean enthalpy weighted by the mole fractions sj/spt.
-/

open Real

namespace ApparentVaporisationEnthalpyOfAVapour

/-- The apparent vaporisation enthalpy, −Rs times the derivative of the logarithm of the apparent pressure with respect to x = 1/T, equals sH, the mean of the monomer, dimer and tetramer enthalpies weighted by transported mass. -/
theorem apparent_enthalpy_eq_mass_weighted_mean (x a1 a2 a4 e1 e2 e4 Rs s1 s2 s4 sPi sw1 sw2 sw4 sH : ℝ) (hx : 0 < x) (ha1 : 0 < a1)
    (ha2 : 0 < a2) (ha4 : 0 < a4) (he1 : 0 < e1) (he2 : 0 < e2) (he4 : 0 < e4) (hRs : 0 < Rs)
    (es1 : s1 = a1 * exp ((-e1) * x / Rs)) (es2 : s2 = a2 * exp ((-e2) * x / Rs))
    (es4 : s4 = a4 * exp ((-e4) * x / Rs)) (esPi : sPi = s1 + 2 * s2 + 4 * s4)
    (esw1 : sw1 = s1 / sPi) (esw2 : sw2 = 2 * s2 / sPi) (esw4 : sw4 = 4 * s4 / sPi)
    (esH : sH = sw1 * e1 + sw2 * e2 + sw4 * e4) :
    (-Rs) * deriv (fun x ↦ log (a1 * exp ((-e1) * x / Rs) + 2 * (a2 * exp ((-e2) * x / Rs)) + 4 * (a4 * exp ((-e4) * x / Rs)))) x = sH := by
  subst esH esw4 esw2 esw1 esPi es4 es2 es1
  have hder : HasDerivAt (fun x ↦ log (a1 * exp ((-e1) * x / Rs) + 2 * (a2 * exp ((-e2) * x / Rs)) + 4 * (a4 * exp ((-e4) * x / Rs)))) _ x :=
    ((((((hasDerivAt_id' _).const_mul (-e1)).div_const Rs).exp.const_mul a1).fun_add (((((hasDerivAt_id' _).const_mul (-e2)).div_const Rs).exp.const_mul a2).const_mul 2)).fun_add (((((hasDerivAt_id' _).const_mul (-e4)).div_const Rs).exp.const_mul a4).const_mul 4)).log (by positivity)
  rw [hder.deriv]
  field_simp
  ring

/-- The derivative of the dimer's mass fraction sw2 with respect to x = 1/T is −sw2·(e2 − sH)/Rs, where e2 − sH is the deviation of the dimer's enthalpy from the mass-weighted mean. -/
theorem dimer_mass_fraction_deriv_inverse_temperature (x a1 a2 a4 e1 e2 e4 Rs s1 s2 s4 sPi sw1 sw2 sw4 sH : ℝ) (hx : 0 < x) (ha1 : 0 < a1)
    (ha2 : 0 < a2) (ha4 : 0 < a4) (he1 : 0 < e1) (he2 : 0 < e2) (he4 : 0 < e4) (hRs : 0 < Rs)
    (es1 : s1 = a1 * exp ((-e1) * x / Rs)) (es2 : s2 = a2 * exp ((-e2) * x / Rs))
    (es4 : s4 = a4 * exp ((-e4) * x / Rs)) (esPi : sPi = s1 + 2 * s2 + 4 * s4)
    (esw1 : sw1 = s1 / sPi) (esw2 : sw2 = 2 * s2 / sPi) (esw4 : sw4 = 4 * s4 / sPi)
    (esH : sH = sw1 * e1 + sw2 * e2 + sw4 * e4) :
    deriv (fun x ↦ 2 * (a2 * exp ((-e2) * x / Rs)) / (a1 * exp ((-e1) * x / Rs) + 2 * (a2 * exp ((-e2) * x / Rs)) + 4 * (a4 * exp ((-e4) * x / Rs)))) x = (-sw2) * (e2 - sH) / Rs := by
  subst esH esw4 esw2 esw1 esPi es4 es2 es1
  have hder : HasDerivAt (fun x ↦ 2 * (a2 * exp ((-e2) * x / Rs)) / (a1 * exp ((-e1) * x / Rs) + 2 * (a2 * exp ((-e2) * x / Rs)) + 4 * (a4 * exp ((-e4) * x / Rs)))) _ x :=
    (((((hasDerivAt_id' _).const_mul (-e2)).div_const Rs).exp.const_mul a2).const_mul 2).fun_div ((((((hasDerivAt_id' _).const_mul (-e1)).div_const Rs).exp.const_mul a1).fun_add (((((hasDerivAt_id' _).const_mul (-e2)).div_const Rs).exp.const_mul a2).const_mul 2)).fun_add (((((hasDerivAt_id' _).const_mul (-e4)).div_const Rs).exp.const_mul a4).const_mul 4)) (by positivity)
  rw [hder.deriv]
  field_simp
  ring

/-- The enthalpy read from the total precursor pressure, −Rs times the derivative of its logarithm with respect to x = 1/T, equals sHt, the mean of the three enthalpies weighted by the mole fractions within the precursor vapour. -/
theorem total_pressure_enthalpy_eq_mole_weighted_mean (x a1 a2 a4 e1 e2 e4 Rs s1 s2 s4 spt sHt : ℝ) (hx : 0 < x) (ha1 : 0 < a1) (ha2 : 0 < a2)
    (ha4 : 0 < a4) (he1 : 0 < e1) (he2 : 0 < e2) (he4 : 0 < e4) (hRs : 0 < Rs)
    (es1 : s1 = a1 * exp ((-e1) * x / Rs)) (es2 : s2 = a2 * exp ((-e2) * x / Rs))
    (es4 : s4 = a4 * exp ((-e4) * x / Rs)) (espt : spt = s1 + s2 + s4)
    (esHt : sHt = (s1 * e1 + s2 * e2 + s4 * e4) / spt) :
    (-Rs) * deriv (fun x ↦ log (a1 * exp ((-e1) * x / Rs) + a2 * exp ((-e2) * x / Rs) + a4 * exp ((-e4) * x / Rs))) x = sHt := by
  subst esHt espt es4 es2 es1
  have hder : HasDerivAt (fun x ↦ log (a1 * exp ((-e1) * x / Rs) + a2 * exp ((-e2) * x / Rs) + a4 * exp ((-e4) * x / Rs))) _ x :=
    ((((((hasDerivAt_id' _).const_mul (-e1)).div_const Rs).exp.const_mul a1).fun_add ((((hasDerivAt_id' _).const_mul (-e2)).div_const Rs).exp.const_mul a2)).fun_add ((((hasDerivAt_id' _).const_mul (-e4)).div_const Rs).exp.const_mul a4)).log (by positivity)
  rw [hder.deriv]
  field_simp
  ring

end ApparentVaporisationEnthalpyOfAVapour
